import Mathlib

/-!
# Crossing heights for hole capture by an oxide trap, at equal curvature

A neutral oxide trap captures a hole from a transistor channel. The energies before and after capture are parabolas along one coordinate u, with the neutral minimum at u = 0 and the charged minimum at u = 1. Their relaxation energies S₁ (neutral) and S₂ (charged) have the mean E_R and the relative difference η = (S₂ − S₁)/(S₂ + S₁). The variable d is ΔE/E_R, where ΔE is the charged minimum minus the neutral one.

With D = 1 − η² − 2ηd, the parabolas cross at u = (1 + η + d)/(1 + η + √D) and, for η ≠ 0, also at u = (1 + η + √D)/(2η). A crossing lies (1 − η)E_R u² above the neutral minimum. In the theorems η is set to 0 and written as the number 0.
-/

open Real

namespace CrossingHeightsForHoleCaptureBy

/-- For d > 0, the general formula for the capture barrier in units of E_R takes the value (1 + d)²/4 at η = 0. -/
theorem capture_barrier_at_equal_curvature (d : ℝ) (hd : 0 < d) (hne : 1 + 0 + √(1 - 0 ^ 2 - 2 * 0 * d) ≠ 0) :
    (1 - 0) * ((1 + 0 + d) / (1 + 0 + √(1 - 0 ^ 2 - 2 * 0 * d))) ^ 2 = (1 + d) ^ 2 / 4 := by
  simp
  ring

/-- The height of the second crossing times η²/E_R, written as (1 − η)((1 + η + √D)/2)², takes the value 1 at η = 0 for every d > 0. -/
theorem scaled_second_crossing_height_at_equal_curvature (d : ℝ) (hd : 0 < d) :
    (1 - 0) * ((1 + 0 + √(1 - 0 ^ 2 - 2 * 0 * d)) / 2) ^ 2 = 1 := by
  norm_num

end CrossingHeightsForHoleCaptureBy
